import Mathlib

/-!
# Hole burning and the Lamb dip in a Doppler-broadened laser

Two-level molecules with velocities v distributed as exp(−v²/u²) and homogeneous half-width γ amplify one laser mode of wavenumber k and angular detuning D. We assume steady-state rate equations, uniform intensity, no velocity-changing collisions and no spatial inversion grating.

Here y = kv/γ, dl = D/γ, w = dl² and z = (D/(ku))²; sa is each running wave's intensity divided by the saturation intensity; rr is the unsaturated line-centre gain divided by the loss; mr = (rr−1)/ε², with ε = γ/(ku).

With L± = 1/(1+(y±dl)²), saturation divides the inversion by 1+sa·L₋ (running wave) or 1+sa·(L₋+L₊) (standing wave). In the Doppler limit, to third order in the field, the standing-wave gain relative to its unsaturated line-centre value is taken as exp(−z)·(1−sa·(1+1/(1+w))/2). Steady oscillation requires this to equal 1/rr. Near threshold, the tuning curve is sa ≈ 2ε²(mr−w)(1+w)/(2+w).
-/

open Real

namespace HoleBurningAndTheLambDip

/-- The fraction sa·L₋/(1+sa·L₋) of the inversion removed by a running wave equals sa/(1+sa+(y−dl)²), a Lorentzian hole centred at y = dl. -/
theorem running_wave_hole_is_lorentzian (y dl sa : ℝ) (hsa : 0 < sa) (hne : 1 + sa / (1 + (y - dl) ^ 2) ≠ 0)
    (hne1 : 1 + (y - dl) ^ 2 ≠ 0) (hne2 : 1 + sa + (y - dl) ^ 2 ≠ 0) :
    sa / (1 + (y - dl) ^ 2) / (1 + sa / (1 + (y - dl) ^ 2)) = sa / (1 + sa + (y - dl) ^ 2) := by
  field_simp
  ring

/-- The saturated standing-wave gain integrand, without its Gaussian factor and symmetrized in y, is (L₋+L₊)/(2(1+sa·(L₋+L₊))). It equals (1+dl²+y²)/(y⁴+2(1+sa−dl²)y²+(1+dl²)(1+dl²+2sa)). -/
theorem symmetrized_standing_wave_integrand_is_rational (y dl sa : ℝ) (hsa : 0 < sa)
    (hne : 2 * (1 + sa * (1 / (1 + (y - dl) ^ 2) + 1 / (1 + (y + dl) ^ 2))) ≠ 0)
    (hne1 : 1 + (y - dl) ^ 2 ≠ 0) (hne2 : 1 + (y + dl) ^ 2 ≠ 0)
    (hne3 : y ^ 4 + 2 * (1 + sa - dl ^ 2) * y ^ 2 + (1 + dl ^ 2) * (1 + dl ^ 2 + 2 * sa) ≠ 0) :
    (1 / (1 + (y - dl) ^ 2) + 1 / (1 + (y + dl) ^ 2)) / (2 * (1 + sa * (1 / (1 + (y - dl) ^ 2) + 1 / (1 + (y + dl) ^ 2)))) = (1 + dl ^ 2 + y ^ 2) / (y ^ 4 + 2 * (1 + sa - dl ^ 2) * y ^ 2 + (1 + dl ^ 2) * (1 + dl ^ 2 + 2 * sa)) := by
  grind

/-- Off line centre, substituting sa = 2(1−exp(z)/rr)/(1+1/(1+w)) into the third-order relative gain gives 1/rr, the value required for steady oscillation. -/
theorem third_order_intensity_balances_gain_and_loss (w rr z : ℝ) (hw : 0 < w) (hrr : 0 < rr) (hz : 0 < z) :
    exp (-z) * (1 - 2 * (1 - exp z / rr) / (1 + 1 / (1 + w)) * (1 + 1 / (1 + w)) / 2) = 1 / rr := by
  simp only [Real.exp_add, Real.exp_sub, Real.exp_neg]
  field_simp
  ring

/-- For positive w and mr, the near-threshold tuning curve divided by 2ε², namely (mr−w)(1+w)/(2+w), has derivative (mr−2−4w−w²)/(2+w)² with respect to the squared scaled detuning w. -/
theorem near_threshold_tuning_curve_derivative (w mr : ℝ) (hw : 0 < w) (hmr : 0 < mr) :
    deriv (fun w ↦ (mr - w) * (1 + w) / (2 + w)) w = (mr - 2 - 4 * w - w ^ 2) / (2 + w) ^ 2 := by
  have hder : HasDerivAt (fun w ↦ (mr - w) * (1 + w) / (2 + w)) _ w :=
    (((hasDerivAt_id' _).const_sub mr).fun_mul ((hasDerivAt_id' _).const_add 1)).fun_div ((hasDerivAt_id' _).const_add 2) (by positivity)
  rw [hder.deriv]
  ring

/-- For w > 0, the factor (1+w)/(2+w) of the near-threshold tuning curve equals one minus 1/(2+w), a Lorentzian in the scaled detuning dl. -/
theorem lamb_dip_factor_eq_one_sub_lorentzian (w : ℝ) (hw : 0 < w) :
    (1 + w) / (2 + w) = 1 - 1 / (2 + w) := by
  field_simp
  ring

end HoleBurningAndTheLambDip
